import Mathlib

/-!
# Trigonal splitting of t₂g in a conjugated tris-chelate (Orgel effect)

Three identical planar conjugated chelates bind a metal octahedrally (D₃ symmetry). In a one-electron model without interchelate coupling, a chelate's π orbitals with equal (ψ) or opposite (χ) donor coefficients shift their metal t₂g partners, to second order, by ep and ec respectively. The resulting shifts, 2·ec for the a₁ level and (3·ep + ec)/2 for the e pair, are taken as given; dl is (ep − ec)/2.

X, Y, Z are metal-centred coordinates, with Z along the threefold axis and X = u along one chelate's bisector. That chelate's plane is tilted about X by tau from the XY plane; its normal coordinate is w = −Y·sin(tau) + Z·cos(tau). The ψ orbitals couple to the d function uw. At the octahedral tilt, where sin(tau) = √(2/3) and cos(tau) = √(1/3), w is called wo. d2 is one function of the e pair.
-/

open Real

namespace TrigonalSplittingOfTGIn

/-- For positive ep and ec, the shift (3·ep + ec)/2 of the e pair minus the shift 2·ec of the a₁ level equals 3·dl, where dl = (ep − ec)/2. -/
theorem trigonal_splitting_eq_three_delta (ep ec dl : ℝ) (hep : 0 < ep) (hec : 0 < ec) (edl : dl = (ep - ec) / 2) :
    (3 * ep + ec) / 2 - 2 * ec = 3 * dl := by
  subst edl
  ring

/-- For any tilt angle tau, the d function uw = X·(−Y·sin(tau) + Z·cos(tau)) expands to XZ·cos(tau) − XY·sin(tau). -/
theorem psi_partner_expanded_in_trigonal_axes (X Y Z tau : ℝ) :
    X * ((-Y) * sin tau + Z * cos tau) = X * Z * cos tau - X * Y * sin tau := by
  ring

/-- At the octahedral tilt, the d function uw = X·wo equals d2 = −√(2/3)·XY + √(1/3)·XZ. -/
theorem psi_partner_eq_d2_at_octahedral_tilt (X Y Z d2 wo : ℝ) (ed2 : d2 = (-√(2 / 3)) * X * Y + √(1 / 3) * X * Z)
    (ewo : wo = (-Y) * √(2 / 3) + Z * √(1 / 3)) :
    X * wo = d2 := by
  subst ewo ed2
  ring

end TrigonalSplittingOfTGIn
